import Mathlib

/-!
# Raman coupling and photon scattering in a far-detuned three-level atom

Two far-detuned laser waves drive a Raman transition between an atom's ground states |1⟩, |2⟩ (amplitudes c₁, c₂) through an excited state with population decay rate G. O1, O2 are the waves' Rabi frequencies, r = O1/O2, and d is the one-photon detuning's magnitude; frequencies are angular. M is the atomic mass, hb is ħ, K the magnitude of the wave-vector difference, p the initial momentum along it; a, b stand for |c₁|, |c₂|. All theorem variables are positive.

Taken as given from adiabatic elimination are the Raman coupling Ωeff = 2·O1·O2·d/(4d²+G²) and the scattering rate G·|O1·c₁+O2·c₂|²/(4d²+G²). On light-shifted two-photon resonance, starting in |1⟩, the lossless amplitudes are in quadrature with populations cos²(x/2), sin²(x/2), where x is the accumulated pulse area. For O1 = O2, a smooth π pulse then scatters with first-order probability P = πG/(2d); a flat-topped one lasts approximately tπ = 2πd/O1².
-/

open Real

namespace RamanCouplingAndPhotonScatteringIn

/-- The change in kinetic energy when the momentum goes from p to p + ħK, divided by ħ, is the Doppler shift Kp/M plus the recoil shift ħK²/(2M). -/
theorem kinetic_shift_eq_doppler_plus_recoil (p K M hb : ℝ) (hp : 0 < p) (hK : 0 < K) (hM : 0 < M) (hhb : 0 < hb) :
    ((p + hb * K) ^ 2 - p ^ 2) / (2 * M * hb) = K * p / M + hb * K ^ 2 / (2 * M) := by
  field_simp
  ring

/-- The short form O1·O2/(2d) of the Raman coupling equals the full form Ωeff times 1 + (G/(2d))². -/
theorem short_raman_coupling_eq_full_times_factor (d G O1 O2 : ℝ) (hd : 0 < d) (hG : 0 < G) (hO1 : 0 < O1) (hO2 : 0 < O2) :
    O1 * O2 / (2 * d) = 2 * O1 * O2 * d / (4 * d ^ 2 + G ^ 2) * (1 + (G / (2 * d)) ^ 2) := by
  field_simp
  ring

/-- The product (O1² + O2²)(a² + b²) minus the square of the summed excitation amplitude O1·a + O2·b equals the square (O1·b − O2·a)². -/
theorem cauchy_schwarz_gap_of_excitation_amplitude (a b O1 O2 : ℝ) (ha : 0 < a) (hb : 0 < b) (hO1 : 0 < O1) (hO2 : 0 < O2) :
    (O1 ^ 2 + O2 ^ 2) * (a ^ 2 + b ^ 2) - (O1 * a + O2 * b) ^ 2 = (O1 * b - O2 * a) ^ 2 := by
  ring

/-- The expression G·(O1² + O2²)/(4d² + G²), the Cauchy–Schwarz bound on the scattering rate, equals G/(2d) times (O1/O2 + O2/O1) times Ωeff. -/
theorem scattering_rate_bound_in_terms_of_raman_coupling (d G O1 O2 : ℝ) (hd : 0 < d) (hG : 0 < G) (hO1 : 0 < O1) (hO2 : 0 < O2) :
    G * (O1 ^ 2 + O2 ^ 2) / (4 * d ^ 2 + G ^ 2) = G / (2 * d) * (O1 / O2 + O2 / O1) * (2 * O1 * O2 * d / (4 * d ^ 2 + G ^ 2)) := by
  field_simp

/-- The scattering rate evaluated with the lossless resonant amplitudes at pulse area x, divided by Ωeff, equals G/(2d) times (O1/O2)·cos²(x/2) + (O2/O1)·sin²(x/2). -/
theorem scattering_rate_over_raman_coupling (d G O1 O2 x : ℝ) (hd : 0 < d) (hG : 0 < G) (hO1 : 0 < O1) (hO2 : 0 < O2) (hx : 0 < x) :
    G * (O1 ^ 2 * (cos (x / 2)) ^ 2 + O2 ^ 2 * (sin (x / 2)) ^ 2) / (4 * d ^ 2 + G ^ 2) / (2 * O1 * O2 * d / (4 * d ^ 2 + G ^ 2)) = G / (2 * d) * (O1 / O2 * (cos (x / 2)) ^ 2 + O2 / O1 * (sin (x / 2)) ^ 2) := by
  field_simp

/-- The ratio r of the Rabi frequencies plus its inverse equals 2 plus the square of √r − 1/√r. -/
theorem rabi_ratio_plus_inverse_eq_two_plus_square (r : ℝ) (hr : 0 < r) :
    r + 1 / r = 2 + (√r - 1 / √r) ^ 2 := by
  field_simp
  rw [Real.sq_sqrt (by positivity)]
  ring

/-- With P = πG/(2d) and tπ = 2πd/O1², the quantity π²G/(P·tπ) equals O1², the square of the common Rabi frequency of the two waves. -/
theorem rabi_frequency_sq_from_scattering_probability_and_duration (d G O1 : ℝ) (hd : 0 < d) (hG : 0 < G) (hO1 : 0 < O1) :
    π ^ 2 * G / (π * G / (2 * d) * (2 * π * d / O1 ^ 2)) = O1 ^ 2 := by
  field_simp

/-- Half the squared ratio of the common Rabi frequency to the detuning, O1²/(2d²), divided by the first-order scattering probability P = πG/(2d), equals 2/(G·tπ), where tπ = 2πd/O1². -/
theorem half_squared_rabi_to_detuning_ratio_over_scattering_probability (d G O1 : ℝ) (hd : 0 < d) (hG : 0 < G) (hO1 : 0 < O1) :
    O1 ^ 2 / (2 * d ^ 2) / (π * G / (2 * d)) = 2 / (G * 2 * π * d / O1 ^ 2) := by
  field_simp

end RamanCouplingAndPhotonScatteringIn
